import Mathlib

/-!
# Hafnium uptake on a surface with reopening sites

A model hafnium amide surface starts with all sites free. Each free site adsorbs at the constant rate a. Each adsorbate decomposes at the constant rate d, leaves its hafnium in the film and opens one fresh site. Nothing desorbs. At time t, th is the occupied fraction of sites, and U is the hafnium uptake per site, counting both the adsorbates and the hafnium left in the film. The rate equations are dth/dt = a(1 − th) − d·th and dU/dt = a(1 − th). The uptake considered is U = a·d·t/(a + d) + (a/(a + d))²·(1 − exp(−(a + d)t)), the sum of a steady part and a burst part.
-/

open Real

namespace HafniumUptakeOnASurfaceWith

/-- The occupied fraction th = a/(a + d)·(1 − exp(−(a + d)t)) changes in time at the rate of adsorption on free sites minus the rate of decomposition. -/
theorem occupied_fraction_satisfies_rate_equation (a d t th : ℝ) (ha : 0 < a) (hd : 0 < d) (ht : 0 < t)
    (eth : th = a / (a + d) * (1 - exp ((-(a + d)) * t))) :
    deriv (fun t ↦ a / (a + d) * (1 - exp ((-(a + d)) * t))) t = a * (1 - th) - d * th := by
  subst eth
  have hder : HasDerivAt (fun t ↦ a / (a + d) * (1 - exp ((-(a + d)) * t))) _ t :=
    (((hasDerivAt_id' _).const_mul (-(a + d))).exp.const_sub 1).const_mul (a / (a + d))
  rw [hder.deriv]
  field_simp
  ring

/-- The time derivative of the hafnium uptake, written as steady part plus burst part, equals the adsorption rate a(1 − th) on the free sites. -/
theorem uptake_rate_eq_adsorption_rate (a d t th : ℝ) (ha : 0 < a) (hd : 0 < d) (ht : 0 < t)
    (eth : th = a / (a + d) * (1 - exp ((-(a + d)) * t))) :
    deriv (fun t ↦ a * d * t / (a + d) + (a / (a + d)) ^ 2 * (1 - exp ((-(a + d)) * t))) t = a * (1 - th) := by
  subst eth
  have hder : HasDerivAt (fun t ↦ a * d * t / (a + d) + (a / (a + d)) ^ 2 * (1 - exp ((-(a + d)) * t))) _ t :=
    (((hasDerivAt_id' _).const_mul (a * d)).div_const (a + d)).fun_add ((((hasDerivAt_id' _).const_mul (-(a + d))).exp.const_sub 1).const_mul ((a / (a + d)) ^ 2))
  rw [hder.deriv]
  field_simp
  ring

/-- The hafnium uptake per site can be written in terms of just two dimensionless groups, a·t and d/a. -/
theorem uptake_in_dimensionless_groups (a d t U : ℝ) (ha : 0 < a) (hd : 0 < d) (ht : 0 < t)
    (eU : U = a * d * t / (a + d) + (a / (a + d)) ^ 2 * (1 - exp ((-(a + d)) * t))) :
    U = d / a * (a * t) / (1 + d / a) + (1 - exp ((-(1 + d / a)) * a * t)) / (1 + d / a) ^ 2 := by
  subst eU
  field_simp

/-- At t = 1/(a + d), the early uptake line a·t has the same value as the late line a·d·t/(a + d) + (a/(a + d))². -/
theorem early_and_late_uptake_lines_meet_at_relaxation_time (a d : ℝ) (ha : 0 < a) (hd : 0 < d) :
    a / (a + d) = a * d / (a + d) ^ 2 + (a / (a + d)) ^ 2 := by
  field_simp
  ring

/-- The derivative of the hafnium uptake with respect to the decomposition rate d, taken at d = 0 with a and t fixed, is t(1 + exp(−a·t)) − 2(1 − exp(−a·t))/a. -/
theorem uptake_deriv_decomposition_rate_at_zero (a t : ℝ) (ha : 0 < a) (ht : 0 < t) (hne : a + 0 ≠ 0) :
    deriv (fun d ↦ a * d * t / (a + d) + (a / (a + d)) ^ 2 * (1 - exp ((-(a + d)) * t))) 0 = t * (1 + exp ((-a) * t)) - 2 * (1 - exp ((-a) * t)) / a := by
  have hder : HasDerivAt (fun d ↦ a * d * t / (a + d) + (a / (a + d)) ^ 2 * (1 - exp ((-(a + d)) * t))) _ 0 :=
    ((((hasDerivAt_id' _).const_mul a).mul_const t).fun_div ((hasDerivAt_id' _).const_add a) (by positivity)).fun_add ((((hasDerivAt_const _ a).fun_div ((hasDerivAt_id' _).const_add a) (by positivity)).fun_pow 2).fun_mul ((((hasDerivAt_id' _).const_add a).fun_neg.mul_const t).exp.const_sub 1))
  rw [hder.deriv]
  grind

end HafniumUptakeOnASurfaceWith
